import Mathlib

/-!
# Emitted fraction of SF6 in fab-wide abatement: coverage, uptime and efficiency

A fab exhausts SF6 from its etch tools; whatever abatement units do not remove is emitted. By mass, a (coverage) is the share of exhausted gas from tools connected to a unit, u (uptime) the share of connected gas passing through a working unit, and d (efficiency) the share of treated gas removed. The emitted fraction is 1 − a·u·d.

For full bypass events, b is the share of connected tool-time in bypass and r is mean flow during bypass divided by mean flow during treatment, so that u = (1 − b)/(1 − b + b·r).

Two pooled units receive shares w and 1 − w of connected gas, with uptimes u1, u2 and efficiencies d1, d2.

An interlock stopping the flow during bypass without delay, other flows unchanged, scales the exhausted mass by 1 − a·(1 − u).
-/

open Real

namespace EmittedFractionOfSfInFab

/-- The unconnected stream 1 − a, the bypassed stream a·(1 − u) and the treated but unremoved stream a·u·(1 − d) add up to the emitted fraction 1 − a·u·d. -/
theorem three_streams_sum_to_emitted_fraction (a u d : ℝ) (ha : 0 < a) (hu : 0 < u) (hd : 0 < d) :
    1 - a + a * (1 - u) + a * u * (1 - d) = 1 - a * u * d := by
  ring

/-- At fixed uptime and efficiency, the derivative of the emitted fraction with respect to the coverage a is −u·d. -/
theorem emitted_fraction_deriv_coverage (a u d : ℝ) (ha : 0 < a) (hu : 0 < u) (hd : 0 < d) :
    deriv (fun a ↦ 1 - a * u * d) a = (-u) * d := by
  have hder : HasDerivAt (fun a ↦ 1 - a * u * d) _ a :=
    (((hasDerivAt_id' _).mul_const u).mul_const d).const_sub 1
  rw [hder.deriv]
  ring

/-- At fixed coverage and efficiency, the derivative of the emitted fraction with respect to the uptime u is −a·d. -/
theorem emitted_fraction_deriv_uptime (a u d : ℝ) (ha : 0 < a) (hu : 0 < u) (hd : 0 < d) :
    deriv (fun u ↦ 1 - a * u * d) u = (-a) * d := by
  have hder : HasDerivAt (fun u ↦ 1 - a * u * d) _ u :=
    (((hasDerivAt_id' _).const_mul a).mul_const d).const_sub 1
  rw [hder.deriv]
  ring

/-- At fixed coverage and uptime, the derivative of the emitted fraction with respect to the efficiency d is −a·u. -/
theorem emitted_fraction_deriv_efficiency (a u d : ℝ) (ha : 0 < a) (hu : 0 < u) (hd : 0 < d) :
    deriv (fun d ↦ 1 - a * u * d) d = (-a) * u := by
  have hder : HasDerivAt (fun d ↦ 1 - a * u * d) _ d :=
    ((hasDerivAt_id' _).const_mul (a * u)).const_sub 1
  rw [hder.deriv]
  ring

/-- The drop in emitted fraction from raising the uptime to 1, a·d·(1 − u), minus the drop from raising the efficiency to 1, a·u·(1 − d), equals a·(d − u). -/
theorem full_uptime_saving_minus_full_efficiency_saving (a u d : ℝ) (ha : 0 < a) (hu : 0 < u) (hd : 0 < d) :
    a * d * (1 - u) - a * u * (1 - d) = a * (d - u) := by
  ring

/-- For full bypass events, the gas-weighted uptime (1 − b)/(1 − b + b·r) minus the time-weighted uptime 1 − b equals b·(1 − b)·(1 − r)/(1 − b + b·r), provided the denominator is nonzero. -/
theorem gas_weighted_minus_time_weighted_uptime (r b : ℝ) (hr : 0 < r) (hb : 0 < b) (hne : 1 - b + b * r ≠ 0) :
    (1 - b) / (1 - b + b * r) - (1 - b) = b * (1 - b) * (1 - r) / (1 - b + b * r) := by
  field_simp
  ring

/-- Inserting the bypass time share b = (1 − u)/(1 − u + u·r) into the gas-weighted uptime (1 − b)/(1 − b + b·r) gives back u, provided both denominators are nonzero. -/
theorem bypass_share_yields_given_uptime (u r : ℝ) (hu : 0 < u) (hr : 0 < r)
    (hne : 1 - (1 - u) / (1 - u + u * r) + (1 - u) / (1 - u + u * r) * r ≠ 0)
    (hne1 : 1 - u + u * r ≠ 0) :
    (1 - (1 - u) / (1 - u + u * r)) / (1 - (1 - u) / (1 - u + u * r) + (1 - u) / (1 - u + u * r) * r) = u := by
  grind

/-- For two units, the removed share of connected gas equals the mean uptime times the mean efficiency, both weighted by w and 1 − w, plus the covariance term w·(1 − w)·(u1 − u2)·(d1 − d2). -/
theorem two_unit_removed_share_eq_product_of_means_plus_covariance (w u1 u2 d1 d2 : ℝ) (hw : 0 < w) (hu1 : 0 < u1) (hu2 : 0 < u2) (hd1 : 0 < d1)
    (hd2 : 0 < d2) :
    w * u1 * d1 + (1 - w) * u2 * d2 = (w * u1 + (1 - w) * u2) * (w * d1 + (1 - w) * d2) + w * (1 - w) * (u1 - u2) * (d1 - d2) := by
  ring

/-- With the interlock and efficiency d = 1, the emitted fraction of the reduced exhausted mass, 1 − a·u/(1 − a·(1 − u)), equals (1 − a)/(1 − a·(1 − u)), provided the denominator is nonzero. Here a and u are the coverage and uptime without the interlock. -/
theorem interlock_emitted_fraction_at_full_efficiency (a u : ℝ) (ha : 0 < a) (hu : 0 < u) (hne : 1 - a * (1 - u) ≠ 0) :
    1 - a * u / (1 - a * (1 - u)) = (1 - a) / (1 - a * (1 - u)) := by
  field_simp
  ring

end EmittedFractionOfSfInFab
